import Mathlib

/-!
# Dipole response of a hydrogenic atom to a suddenly applied electric field

A hydrogenic atom of nuclear charge Z starts in its 1s state, and a constant electric field E along z is switched on at time zero. Atomic units are used. To first order in E, the electron's displacement at time t is ⟨z⟩ = −E ∫ (df/dω)(1 − cos ωt)/ω² dω, where ω (om in the theorems) is the excitation energy and df/dω is the oscillator-strength distribution. Splitting off the t² and t⁴ terms of the kernel (1 − cos ωt)/ω² leaves a remainder whose integral is governed at short times by the high-energy tail of df/dω. This tail, written tailf, is taken as given from Stobbe's formula: tailf = 8√2 Z⁵ ω^(−7/2)/(3π). The relation Im α = (π/(2ω)) df/dω for the imaginary part of the polarizability α is also taken as given.
-/

open Real

namespace DipoleResponseOfAHydrogenicAtom

/-- For positive t and ω, the kernel (1 − cos ωt)/ω² equals t²/2 − ω²t⁴/24 plus the remainder g(ωt)/ω², where g(x) = 1 − cos x − x²/2 + x⁴/24. -/
theorem response_kernel_splits_into_whole_powers_and_remainder (t om : ℝ) (ht : 0 < t) (hom : 0 < om) :
    (1 - cos (om * t)) / om ^ 2 = t ^ 2 / 2 - om ^ 2 * t ^ 4 / 24 + (1 - cos (om * t) - (om * t) ^ 2 / 2 + (om * t) ^ 4 / 24) / om ^ 2 := by
  field_simp
  ring

/-- For positive Z and ω, multiplying the oscillator-strength tail 8√2 Z⁵ ω^(−7/2)/(3π) by π/(2ω), the factor that converts df/dω into Im α, gives (4√2/3) Z⁵ ω^(−9/2). -/
theorem im_polarizability_tail_from_oscillator_strength_tail (Z om tailf : ℝ) (hZ : 0 < Z) (hom : 0 < om)
    (etailf : tailf = 8 * √2 * Z ^ 5 * (1 / (√om) ^ 7) / (3 * π)) :
    π / (2 * om) * tailf = 4 * √2 / 3 * Z ^ 5 * (1 / (√om) ^ 9) := by
  subst etailf
  field_simp
  rw [Real.sq_sqrt (by positivity)]
  ring

end DipoleResponseOfAHydrogenicAtom
